import Mathlib

/-!
# Uniform and vortex polarisation in a ferroelectric wire

An infinitely long ferroelectric cylinder of radius a in vacuum carries a uniform transverse polarisation of magnitude Pz. Its remaining dielectric response is linear with relative permittivity eb, and e0 is the vacuum permittivity. r is the distance from the axis and th the angle from the polarisation direction. Free surface charge may compensate the bound charge of the polarisation up to a remaining fraction s. The potential is then As · r · cos th inside and As · a² · cos th / r outside; without free charge, s = 1.

The competing state is a vortex, with the polarisation circling the axis outside a core. u is the wire radius divided by the core radius. With the core energy neglected and u > 1, the vortex has the lower energy when u² / log u exceeds a constant set by the material, the core radius and s.
-/

open Real

namespace UniformAndVortexPolarisationInA

/-- Without free charge, the potentials with coefficient Pz / (e0 · (1 + eb)) make the radial component of the electric displacement continuous at the wire surface. The inside expression has this same value at every distance r > 0. -/
theorem radial_displacement_continuous_at_wire_surface (r th a Pz eb e0 : ℝ) (hr : 0 < r) (hth : 0 < th) (ha : 0 < a) (hPz : 0 < Pz)
    (heb : 0 < eb) (he0 : 0 < e0) :
    (-e0) * eb * deriv (fun r ↦ Pz / (e0 * (1 + eb)) * r * cos th) r + Pz * cos th = (-e0) * deriv (fun r ↦ Pz / (e0 * (1 + eb)) * a ^ 2 * cos th / r) a := by
  have hder1 : HasDerivAt (fun r ↦ Pz / (e0 * (1 + eb)) * r * cos th) _ r :=
    ((hasDerivAt_id' _).const_mul (Pz / (e0 * (1 + eb)))).mul_const (cos th)
  have hder2 : HasDerivAt (fun r ↦ Pz / (e0 * (1 + eb)) * a ^ 2 * cos th / r) _ a :=
    (hasDerivAt_const _ (Pz / (e0 * (1 + eb)) * a ^ 2 * cos th)).fun_div (hasDerivAt_id' _) (by positivity)
  rw [hder1.deriv, hder2.deriv]
  field_simp
  ring

/-- The derivative of u² / log u with respect to the radius ratio u is u · (2 · log u − 1) / (log u)², where log u is not zero. -/
theorem deriv_radius_ratio_sq_div_log (u : ℝ) (hu : 0 < u) (hne : log u ≠ 0) (hne1 : (log u) ^ 2 ≠ 0) :
    deriv (fun u ↦ u ^ 2 / log u) u = u * (2 * log u - 1) / (log u) ^ 2 := by
  have hder : HasDerivAt (fun u ↦ u ^ 2 / log u) _ u :=
    ((hasDerivAt_id' _).fun_pow 2).fun_div ((hasDerivAt_id' _).log (by positivity)) hne
  rw [hder.deriv]
  field_simp
  ring

/-- With As = s · Pz / (e0 · (1 + eb)), the radial electric displacement just outside the wire minus that just inside equals the compensating free surface charge density. Both sides are written without their common factor cos th. -/
theorem displacement_jump_eq_compensating_charge (Pz eb e0 s As : ℝ) (hPz : 0 < Pz) (heb : 0 < eb) (he0 : 0 < e0) (hs : 0 < s)
    (eAs : As = s * Pz / (e0 * (1 + eb))) :
    e0 * As - ((-e0) * eb * As + Pz) = (-(1 - s)) * Pz := by
  subst eAs
  field_simp
  ring

end UniformAndVortexPolarisationInA
